import Mathlib

/-!
# Plug-flow conversion of a first-order reaction with mole expansion

A precursor decomposes in one irreversible first-order reaction, with rate constant k, in steady plug flow of an ideal gas at uniform temperature and pressure. In the theorems, x is the local conversion, the fraction of the entering precursor consumed so far, and w is the expansion factor, the inlet mole fraction of precursor times the net moles of gas gained per mole consumed. Both are taken positive; physically x < 1.

With inlet volumetric flow Q₀ and inlet precursor concentration c₀, the local values are Q = Q₀(1 + wx) and c = c₀(1 − x)/(1 + wx). Let v be the tube volume measured from the inlet. The precursor balance gives dx/dv = (k/Q₀)(1 − x)/(1 + wx), so kv/Q₀ is the integral of (1 + wx)/(1 − x) from zero to the local conversion. Derivatives in the theorems are with respect to x, and log is the natural logarithm.
-/

open Real

namespace PlugFlowConversionOfAFirst

/-- For the relative concentration c/c₀ = (1 − x)/(1 + wx), its derivative with respect to conversion, multiplied by 1 − x, equals −(c/c₀)(1 + w·c/c₀). The term w·c/c₀ is the dilution by newly formed gas. -/
theorem concentration_slope_with_dilution (x w : ℝ) (hx : 0 < x) (hw : 0 < w) :
    (1 - x) * deriv (fun x ↦ (1 - x) / (1 + w * x)) x = (-(1 - x)) / (1 + w * x) * (1 + w * (1 - x) / (1 + w * x)) := by
  have hder : HasDerivAt (fun x ↦ (1 - x) / (1 + w * x)) _ x :=
    ((hasDerivAt_id' _).const_sub 1).fun_div (((hasDerivAt_id' _).const_mul w).const_add 1) (by positivity)
  rw [hder.deriv]
  field_simp
  ring

/-- For x ≠ 1, the integrand (1 + wx)/(1 − x) of the separated precursor balance splits into (1 + w)/(1 − x) minus the expansion factor w. -/
theorem conversion_integrand_splits (x w : ℝ) (hx : 0 < x) (hw : 0 < w) (hne : 1 - x ≠ 0) :
    (1 + w * x) / (1 - x) = (1 + w) / (1 - x) - w := by
  field_simp
  ring

/-- For x ≠ 1, the expression (1 + w) log(1/(1 − x)) − wx, which the conversion law equates to kv/Q₀, has derivative (1 + wx)/(1 − x) with respect to conversion. This is the integrand of the separated precursor balance. -/
theorem conversion_law_derivative_eq_integrand (x w : ℝ) (hx : 0 < x) (hw : 0 < w) (hne : 1 - x ≠ 0) :
    deriv (fun x ↦ (1 + w) * log (1 / (1 - x)) - w * x) x = (1 + w * x) / (1 - x) := by
  have hder : HasDerivAt (fun x ↦ (1 + w) * log (1 / (1 - x)) - w * x) _ x :=
    ((((hasDerivAt_const _ 1).fun_div ((hasDerivAt_id' _).const_sub 1) hne).log (by positivity)).const_mul (1 + w)).fun_sub ((hasDerivAt_id' _).const_mul w)
  rw [hder.deriv]
  field_simp
  ring

end PlugFlowConversionOfAFirst
